import Mathlib

/-!
# Coating a deep hole by atomic layer deposition: inference from two coated depths

In atomic layer deposition, precursor gas coats a cylindrical hole with a flat closed bottom, diameter D0 and depth Ls. Molecules collide only with the walls and leave them cosine-distributed; the gas profile is steady, and a sharp front between saturated and bare wall adsorbs every arriving molecule.

ph is the one-way flux of outside gas onto the mouth, Ks the number of molecules adsorbed per wall area, and bs the end resistance: the drop in one-way flux across the mouth divided by the net flux per cross-section. x1 and x2 are two coated depths, with dose times m1 and m2 from the model or u1 and u2 as measured. The line through both points of time/depth against depth has slope Sm and intercept Im for model times, slope Ss for measured ones. g1 = u1/x1² + Ss, g2 = u2/x2² + Ss.
-/

open Real

namespace CoatingADeepHoleByAtomic

/-- For dose times that follow the model, the slope Sm from two different coated depths gives the saturation density as Ks = 2·ph·D0²·Sm/3. -/
theorem saturation_density_from_slope (x1 x2 D0 ph Ks bs m1 m2 Sm : ℝ) (hx1 : 0 < x1) (hx2 : 0 < x2) (hD0 : 0 < D0)
    (hph : 0 < ph) (hKs : 0 < Ks) (hbs : 0 < bs) (hne : x2 - x1 ≠ 0)
    (em1 : m1 = Ks / ph * (4 * bs * x1 / D0 + 3 * x1 ^ 2 / (2 * D0 ^ 2)))
    (em2 : m2 = Ks / ph * (4 * bs * x2 / D0 + 3 * x2 ^ 2 / (2 * D0 ^ 2)))
    (eSm : Sm = (m2 / x2 - m1 / x1) / (x2 - x1)) :
    2 * ph * D0 ^ 2 * Sm / 3 = Ks := by
  subst eSm em2 em1
  field_simp
  ring

/-- At fixed dose times and fixed x2, the derivative of the slope with respect to the first coated depth x1 is g1/(x2 − x1). -/
theorem deriv_slope_wrt_first_depth (x1 x2 u1 u2 Ss g1 : ℝ) (hx1 : 0 < x1) (hx2 : 0 < x2) (hu1 : 0 < u1) (hu2 : 0 < u2)
    (hne : x2 - x1 ≠ 0) (eSs : Ss = (u2 / x2 - u1 / x1) / (x2 - x1))
    (eg1 : g1 = u1 / x1 ^ 2 + Ss) :
    deriv (fun x1 ↦ (u2 / x2 - u1 / x1) / (x2 - x1)) x1 = g1 / (x2 - x1) := by
  subst eg1 eSs
  have hder : HasDerivAt (fun x1 ↦ (u2 / x2 - u1 / x1) / (x2 - x1)) _ x1 :=
    (((hasDerivAt_const _ u1).fun_div (hasDerivAt_id' _) (by positivity)).const_sub (u2 / x2)).fun_div ((hasDerivAt_id' _).const_sub x2) hne
  rw [hder.deriv]
  field_simp
  ring

/-- At fixed dose times and fixed x1, the derivative of the slope with respect to the second coated depth x2 is −g2/(x2 − x1). -/
theorem deriv_slope_wrt_second_depth (x1 x2 u1 u2 Ss g2 : ℝ) (hx1 : 0 < x1) (hx2 : 0 < x2) (hu1 : 0 < u1) (hu2 : 0 < u2)
    (hne : x2 - x1 ≠ 0) (eSs : Ss = (u2 / x2 - u1 / x1) / (x2 - x1))
    (eg2 : g2 = u2 / x2 ^ 2 + Ss) :
    deriv (fun x2 ↦ (u2 / x2 - u1 / x1) / (x2 - x1)) x2 = (-g2) / (x2 - x1) := by
  subst eg2 eSs
  have hder : HasDerivAt (fun x2 ↦ (u2 / x2 - u1 / x1) / (x2 - x1)) _ x2 :=
    (((hasDerivAt_const _ u2).fun_div (hasDerivAt_id' _) (by positivity)).sub_const (u1 / x1)).fun_div ((hasDerivAt_id' _).sub_const x1) hne
  rw [hder.deriv]
  field_simp
  ring

/-- At fixed dose times and fixed x2, the derivative of the intercept with respect to the first coated depth x1 is −x2·g1/(x2 − x1). -/
theorem deriv_intercept_wrt_first_depth (x1 x2 u1 u2 Ss g1 : ℝ) (hx1 : 0 < x1) (hx2 : 0 < x2) (hu1 : 0 < u1) (hu2 : 0 < u2)
    (hne : x2 - x1 ≠ 0) (eSs : Ss = (u2 / x2 - u1 / x1) / (x2 - x1))
    (eg1 : g1 = u1 / x1 ^ 2 + Ss) :
    deriv (fun x1 ↦ u1 / x1 - (u2 / x2 - u1 / x1) / (x2 - x1) * x1) x1 = (-x2) * g1 / (x2 - x1) := by
  subst eg1 eSs
  have hder : HasDerivAt (fun x1 ↦ u1 / x1 - (u2 / x2 - u1 / x1) / (x2 - x1) * x1) _ x1 :=
    ((hasDerivAt_const _ u1).fun_div (hasDerivAt_id' _) (by positivity)).fun_sub (((((hasDerivAt_const _ u1).fun_div (hasDerivAt_id' _) (by positivity)).const_sub (u2 / x2)).fun_div ((hasDerivAt_id' _).const_sub x2) hne).fun_mul (hasDerivAt_id' _))
  rw [hder.deriv]
  field_simp
  ring

/-- At fixed dose times and fixed x1, the derivative of the intercept with respect to the second coated depth x2 is x1·g2/(x2 − x1). -/
theorem deriv_intercept_wrt_second_depth (x1 x2 u1 u2 Ss g2 : ℝ) (hx1 : 0 < x1) (hx2 : 0 < x2) (hu1 : 0 < u1) (hu2 : 0 < u2)
    (hne : x2 - x1 ≠ 0) (eSs : Ss = (u2 / x2 - u1 / x1) / (x2 - x1))
    (eg2 : g2 = u2 / x2 ^ 2 + Ss) :
    deriv (fun x2 ↦ u1 / x1 - (u2 / x2 - u1 / x1) / (x2 - x1) * x1) x2 = x1 * g2 / (x2 - x1) := by
  subst eg2 eSs
  have hder : HasDerivAt (fun x2 ↦ u1 / x1 - (u2 / x2 - u1 / x1) / (x2 - x1) * x1) _ x2 :=
    (((((hasDerivAt_const _ u2).fun_div (hasDerivAt_id' _) (by positivity)).sub_const (u1 / x1)).fun_div ((hasDerivAt_id' _).sub_const x1) hne).mul_const x1).const_sub (u1 / x1)
  rw [hder.deriv]
  field_simp
  ring

/-- The time to coat the whole side wall, inferred from the two readings, is Ls times the intercept plus Ls² times the slope. Its derivative with respect to the first coated depth x1, with x2 and the dose times fixed, is Ls·(Ls − x2)·g1/(x2 − x1). -/
theorem deriv_side_wall_time_wrt_first_depth (x1 x2 u1 u2 Ls Ss g1 : ℝ) (hx1 : 0 < x1) (hx2 : 0 < x2) (hu1 : 0 < u1) (hu2 : 0 < u2)
    (hLs : 0 < Ls) (hne : x2 - x1 ≠ 0) (eSs : Ss = (u2 / x2 - u1 / x1) / (x2 - x1))
    (eg1 : g1 = u1 / x1 ^ 2 + Ss) :
    deriv (fun x1 ↦ Ls * (u1 / x1 - (u2 / x2 - u1 / x1) / (x2 - x1) * x1) + Ls ^ 2 * ((u2 / x2 - u1 / x1) / (x2 - x1))) x1 = Ls * (Ls - x2) * g1 / (x2 - x1) := by
  subst eg1 eSs
  have hder : HasDerivAt (fun x1 ↦ Ls * (u1 / x1 - (u2 / x2 - u1 / x1) / (x2 - x1) * x1) + Ls ^ 2 * ((u2 / x2 - u1 / x1) / (x2 - x1))) _ x1 :=
    ((((hasDerivAt_const _ u1).fun_div (hasDerivAt_id' _) (by positivity)).fun_sub (((((hasDerivAt_const _ u1).fun_div (hasDerivAt_id' _) (by positivity)).const_sub (u2 / x2)).fun_div ((hasDerivAt_id' _).const_sub x2) hne).fun_mul (hasDerivAt_id' _))).const_mul Ls).fun_add (((((hasDerivAt_const _ u1).fun_div (hasDerivAt_id' _) (by positivity)).const_sub (u2 / x2)).fun_div ((hasDerivAt_id' _).const_sub x2) hne).const_mul (Ls ^ 2))
  rw [hder.deriv]
  field_simp
  ring

/-- The derivative of the inferred side-wall coating time with respect to the second coated depth x2, with x1 and the dose times fixed, is −Ls·(Ls − x1)·g2/(x2 − x1). -/
theorem deriv_side_wall_time_wrt_second_depth (x1 x2 u1 u2 Ls Ss g2 : ℝ) (hx1 : 0 < x1) (hx2 : 0 < x2) (hu1 : 0 < u1) (hu2 : 0 < u2)
    (hLs : 0 < Ls) (hne : x2 - x1 ≠ 0) (eSs : Ss = (u2 / x2 - u1 / x1) / (x2 - x1))
    (eg2 : g2 = u2 / x2 ^ 2 + Ss) :
    deriv (fun x2 ↦ Ls * (u1 / x1 - (u2 / x2 - u1 / x1) / (x2 - x1) * x1) + Ls ^ 2 * ((u2 / x2 - u1 / x1) / (x2 - x1))) x2 = (-Ls) * (Ls - x1) * g2 / (x2 - x1) := by
  subst eg2 eSs
  have hder : HasDerivAt (fun x2 ↦ Ls * (u1 / x1 - (u2 / x2 - u1 / x1) / (x2 - x1) * x1) + Ls ^ 2 * ((u2 / x2 - u1 / x1) / (x2 - x1))) _ x2 :=
    (((((((hasDerivAt_const _ u2).fun_div (hasDerivAt_id' _) (by positivity)).sub_const (u1 / x1)).fun_div ((hasDerivAt_id' _).sub_const x1) hne).mul_const x1).const_sub (u1 / x1)).const_mul Ls).fun_add (((((hasDerivAt_const _ u2).fun_div (hasDerivAt_id' _) (by positivity)).sub_const (u1 / x1)).fun_div ((hasDerivAt_id' _).sub_const x1) hne).const_mul (Ls ^ 2))
  rw [hder.deriv]
  field_simp
  ring

/-- The model's further time to coat the bottom once the front has reached it, (Ks/ph)·(bs + 3·Ls/(4·D0)), equals D0·(Im + 2·Sm·Ls)/4. Here Sm and Im come from two dose times that follow the model. -/
theorem bottom_coating_time_from_slope_and_intercept (x1 x2 D0 Ls ph Ks bs m1 m2 Sm Im : ℝ) (hx1 : 0 < x1) (hx2 : 0 < x2) (hD0 : 0 < D0)
    (hLs : 0 < Ls) (hph : 0 < ph) (hKs : 0 < Ks) (hbs : 0 < bs) (hne : x2 - x1 ≠ 0)
    (em1 : m1 = Ks / ph * (4 * bs * x1 / D0 + 3 * x1 ^ 2 / (2 * D0 ^ 2)))
    (em2 : m2 = Ks / ph * (4 * bs * x2 / D0 + 3 * x2 ^ 2 / (2 * D0 ^ 2)))
    (eSm : Sm = (m2 / x2 - m1 / x1) / (x2 - x1)) (eIm : Im = m1 / x1 - Sm * x1) :
    Ks / ph * (bs + 3 * Ls / (4 * D0)) = D0 * (Im + 2 * Sm * Ls) / 4 := by
  subst eIm eSm em2 em1
  field_simp
  ring

end CoatingADeepHoleByAtomic
